import Mathlib

/-!
# Dimer rotation: identities for the curvature slope and the convergence bounds

A dimer with unit axis N is rotated at fixed midpoint to find the lowest curvature of a quadratic energy with symmetric Hessian K and eigenvalues λ₁<λ₂≤…≤λₙ. Its curvature is C=NᵀKN. Turning it by the angle x towards a unit vector Θ⊥N gives the axis N·cos(x)+Θ·sin(x). The Hessian elements in this plane are A=NᵀKN, B=ΘᵀKN and D=ΘᵀKΘ. In the cubic, x instead stands for an eigenvalue minus C.

Assume λ₁<C<λ₂. The curvature error is ee=C−λ₁. The shifted eigenvalues are uu=λ₂−C and vv=λₙ−C, and the gaps are da=λ₂−λ₁ and db=λₙ−λ₁. The ratio of the errors after and before one steepest-descent rotation has two upper bounds, which are not proved here: q₁=((vv−uu)/(vv+uu))²=(db−da)²/(db+da−2·ee)² and q₂=(db−da)²/((db+da)²−4·db·ee).
-/

open Real

namespace DimerRotationIdentitiesForTheCurvature

/-- Half the derivative of the curvature A·cos²x + 2B·sin x·cos x + D·sin²x with respect to the rotation angle x, taken at x = 0, equals the off-diagonal Hessian element B. -/
theorem half_initial_curvature_slope_eq_off_diagonal (A B D : ℝ) :
    deriv (fun x ↦ A * (cos x) ^ 2 + 2 * B * sin x * cos x + D * (sin x) ^ 2) 0 / 2 = B := by
  have hder : HasDerivAt (fun x ↦ A * (cos x) ^ 2 + 2 * B * sin x * cos x + D * (sin x) ^ 2) _ 0 :=
    ((((hasDerivAt_id' _).cos.fun_pow 2).const_mul A).fun_add (((hasDerivAt_id' _).sin.const_mul (2 * B)).fun_mul (hasDerivAt_id' _).cos)).fun_add (((hasDerivAt_id' _).sin.fun_pow 2).const_mul D)
  rw [hder.deriv]
  norm_num

/-- The cubic (x + ee)(x − uu)(x − vv), whose roots are the shifted eigenvalues λ₁ − C, λ₂ − C and λₙ − C, expands to x³ − (uu + vv − ee)·x² + (uu·vv − ee·(uu + vv))·x + ee·uu·vv. -/
theorem shifted_spectrum_cubic_expansion (x ee uu vv : ℝ) (hee : 0 < ee) (huu : 0 < uu) (hvv : 0 < vv) :
    (x + ee) * (x - uu) * (x - vv) = x ^ 3 - (uu + vv - ee) * x ^ 2 + (uu * vv - ee * (uu + vv)) * x + ee * uu * vv := by
  ring

/-- For positive shifted eigenvalues uu and vv, one minus the fraction 4·uu·vv/(uu + vv)² equals ((vv − uu)/(vv + uu))², which is the factor q₁. -/
theorem one_minus_gain_fraction_eq_q1 (uu vv : ℝ) (huu : 0 < uu) (hvv : 0 < vv) :
    1 - 4 * uu * vv / (uu + vv) ^ 2 = ((vv - uu) / (vv + uu)) ^ 2 := by
  field_simp
  ring

/-- The denominator (db + da)² − 4·db·ee of q₂ minus the denominator (db + da − 2·ee)² of q₁ equals 4·ee·(da − ee). -/
theorem difference_of_bound_denominators (ee da db : ℝ) (hee : 0 < ee) (hda : 0 < da) (hdb : 0 < db) :
    (db + da) ^ 2 - 4 * db * ee - (db + da - 2 * ee) ^ 2 = 4 * ee * (da - ee) := by
  ring

end DimerRotationIdentitiesForTheCurvature
